import Mathlib

/-!
# Chemical transport of a solid through a binary gas with Stefan flow

A solid A is carried across a gap by the reaction i A(s) + k B(g) ⇌ j C(g), with equilibrium constant K. The ideal gas of B and C has uniform pressure; transport is steady, one-dimensional and follows Fick's law relative to the molar-average velocity.

j and k are the stoichiometric coefficients of C and B, and z is the distance from the source. q is the reaction flux J divided by cD (total gas concentration times diffusion coefficient, taken as constant). prof is the mole fraction of C at z, and s is the value of j + (k − j)·prof at z = 0.

t is the temperature; a and b are the reaction enthalpy and entropy, each divided by the gas constant, taken as constant and positive, with ln K = −a/t + b.

u is the mole fraction of C divided by that of B. The flux factor u/(j + k·u)² is J divided by −cD·d(ln K)/dz, for small temperature differences.
-/

open Real

namespace ChemicalTransportOfASolidThrough

/-- The derivative of ln K = −a/t + b with respect to the temperature t is a/t². -/
theorem van_t_hoff_temperature_derivative (t a b : ℝ) (ht : 0 < t) (ha : 0 < a) (hb : 0 < b) :
    deriv (fun t ↦ (-a) / t + b) t = a / t ^ 2 := by
  have hder : HasDerivAt (fun t ↦ (-a) / t + b) _ t :=
    ((hasDerivAt_const _ (-a)).fun_div (hasDerivAt_id' _) (by positivity)).add_const b
  rw [hder.deriv]
  ring

/-- The difference between 1/(4jk) and the flux factor u/(j + k·u)² equals (j − k·u)² divided by 4jk(j + k·u)². -/
theorem flux_factor_distance_from_peak_value (j k u : ℝ) (hj : 0 < j) (hk : 0 < k) (hu : 0 < u) :
    1 / (4 * j * k) - u / (j + k * u) ^ 2 = (j - k * u) ^ 2 / (4 * j * k * (j + k * u) ^ 2) := by
  field_simp
  ring

end ChemicalTransportOfASolidThrough
